import Mathlib

/-!
# Width roughness and the mean resistance of a narrow metal line

A metal line of constant height has a rectangular cross-section and a local width W that varies slowly along its length. The current is spread uniformly over each cross-section, and the local resistivity is ρ₀(1 + c/W), with ρ₀ constant. The resistance per unit length is then proportional to 1/W + c/W². The reference is a smooth line of width w.

In the theorems, w is the mean width, c is the fixed length in the size term c/W of the resistivity, and ep = (W − w)/w is the relative deviation of the local width from its mean, so that W/w = 1 + ep. With s the standard deviation of the width, the ratio of the mean resistance to that of the smooth line is, to second order in ep, 1 + (s²/w²)(w + 3c)/(w + c).
-/

open Real

namespace WidthRoughnessAndTheMeanResistance

/-- The second-order expansion 1 − ep + ep² of w/W, multiplied by W/w = 1 + ep, equals 1 + ep³. -/
theorem inverse_width_expansion_mul_width (ep : ℝ) :
    (1 - ep + ep ^ 2) * (1 + ep) = 1 + ep ^ 3 := by
  ring

/-- The second-order expansion 1 − 2ep + 3ep² of (w/W)², multiplied by (W/w)² = (1 + ep)², equals 1 + 4ep³ + 3ep⁴. -/
theorem inverse_square_width_expansion_mul_width_sq (ep : ℝ) :
    (1 - 2 * ep + 3 * ep ^ 2) * (1 + ep) ^ 2 = 1 + 4 * ep ^ 3 + 3 * ep ^ 4 := by
  ring

/-- For positive w and c, the coefficient (w + 3c)/(w + c) of s²/w² in the resistance ratio equals 1 plus twice c/(w + c), the share of the size term in the resistivity of the smooth line. -/
theorem roughness_coefficient_eq_one_add_twice_size_share (w c : ℝ) (hw : 0 < w) (hc : 0 < c) :
    (w + 3 * c) / (w + c) = 1 + 2 * c / (w + c) := by
  field_simp
  ring

end WidthRoughnessAndTheMeanResistance
